import Mathlib

/-!
# Electron storage in a transistor base behind a collector barrier

Electrons cross the uniform neutral base 0 < x < W of an npn transistor by steady one-dimensional diffusion, without drift or recombination. They are nondegenerate, and none return from the collector, where the conduction band rises by φ > 0. Here W is the base width, D the electron diffusion coefficient, v the barrier-free exit velocity, q the elementary charge, J the magnitude of the collector current density, and b = φ/(k_B T). The electron density n must satisfy J = −qD dn/dx and the exit condition J = q v exp(−b) n(W). The profile considered is n(x) = J exp(b)/(qv) + J(W − x)/(qD).

The storage time is the stored electron charge per area divided by J. Its correct value ts = W²/(2D) + (W/v) exp(b) enters as a hypothesis, as does the wrong value tws, which multiplies the entire barrier-free time by exp(b).
-/

open Real

namespace ElectronStorageInATransistorBase

/-- For the profile n(x) = J exp(b)/(qv) + J(W − x)/(qD), the diffusion current −qD dn/dx equals J at every x > 0. -/
theorem linear_profile_carries_constant_diffusion_current (x W D v b J q : ℝ) (hx : 0 < x) (hW : 0 < W) (hD : 0 < D) (hv : 0 < v) (hb : 0 < b)
    (hJ : 0 < J) (hq : 0 < q) :
    (-q) * D * deriv (fun x ↦ J * exp b / (q * v) + J * (W - x) / (q * D)) x = J := by
  have hder : HasDerivAt (fun x ↦ J * exp b / (q * v) + J * (W - x) / (q * D)) _ x :=
    ((((hasDerivAt_id' _).const_sub W).const_mul J).div_const (q * D)).const_add (J * exp b / (q * v))
  rw [hder.deriv]
  field_simp

/-- At the collector edge x = W, the linear profile satisfies the exit condition q v exp(−b) n(W) = J. -/
theorem linear_profile_satisfies_exit_condition (W D v b J q : ℝ) (hW : 0 < W) (hD : 0 < D) (hv : 0 < v) (hb : 0 < b) (hJ : 0 < J)
    (hq : 0 < q) :
    q * v * exp (-b) * (J * exp b / (q * v) + J * (W - W) / (q * D)) = J := by
  simp only [Real.exp_add, Real.exp_sub, Real.exp_neg]
  field_simp
  ring

/-- The wrong storage time (W²/(2D) + W/v) exp(b) minus the correct one W²/(2D) + (W/v) exp(b) equals the diffusion term W²/(2D) times exp(b) − 1. -/
theorem wrong_minus_correct_storage_time (W D v b ts tws : ℝ) (hW : 0 < W) (hD : 0 < D) (hv : 0 < v) (hb : 0 < b)
    (ets : ts = W ^ 2 / (2 * D) + W / v * exp b)
    (etws : tws = (W ^ 2 / (2 * D) + W / v) * exp b) :
    tws - ts = W ^ 2 / (2 * D) * (exp b - 1) := by
  subst etws ets
  ring

end ElectronStorageInATransistorBase
